import Mathlib

/-!
# Freezing of a metal film on an oxide layer

A molten metal film of thickness d lies on an oxide layer of thickness w over a wafer. From time t = 0, a plane solid front moves from the oxide into the melt. Solid and liquid share one uniform temperature, initially the melting temperature Tm, and have the same density and the same heat capacity C per volume. The film's upper surface is insulated. The front velocity is M times the undercooling, that is, Tm minus the film temperature, with constant M. Q is the latent heat per volume of metal. The oxide has thermal conductivity k, stores no heat and adds no boundary resistance; the wafer surface stays at T0. Ts is the film temperature at time t while melt remains, taus the time constant of its approach to the stationary value, and vs the stationary front velocity.
-/

open Real

namespace FreezingOfAMetalFilmOn

/-- For the film temperature Tm − (vs/M)·(1 − exp(−t/taus)), the rate of heat storage in the film per unit area equals the rate of latent heat release at the front minus the rate of heat conduction through the oxide, both per unit area. -/
theorem film_temperature_satisfies_heat_balance (Tm T0 Q k w M d C t taus vs Ts : ℝ) (hTm : 0 < Tm) (hT0 : 0 < T0) (hQ : 0 < Q)
    (hk : 0 < k) (hw : 0 < w) (hM : 0 < M) (hd : 0 < d) (hC : 0 < C) (ht : 0 < t)
    (etaus : taus = C * d / (Q * M + k / w)) (evs : vs = (Tm - T0) / (1 / M + Q * w / k))
    (eTs : Ts = Tm - vs / M * (1 - exp ((-t) / taus))) :
    C * d * deriv (fun t ↦ Tm - (Tm - T0) / (1 / M + Q * w / k) / M * (1 - exp ((-t) / (C * d / (Q * M + k / w))))) t = Q * M * (Tm - Ts) - k * (Ts - T0) / w := by
  subst eTs evs etaus
  have hder : HasDerivAt (fun t ↦ Tm - (Tm - T0) / (1 / M + Q * w / k) / M * (1 - exp ((-t) / (C * d / (Q * M + k / w))))) _ t :=
    ((((hasDerivAt_id' _).fun_neg.div_const (C * d / (Q * M + k / w))).exp.const_sub 1).const_mul ((Tm - T0) / (1 / M + Q * w / k) / M)).const_sub Tm
  rw [hder.deriv]
  field_simp
  ring

/-- At time zero, the expression for the film temperature gives the melting temperature Tm. -/
theorem film_temperature_starts_at_melting_point (Tm T0 Q k w M d C : ℝ) (hTm : 0 < Tm) (hT0 : 0 < T0) (hQ : 0 < Q) (hk : 0 < k)
    (hw : 0 < w) (hM : 0 < M) (hd : 0 < d) (hC : 0 < C) :
    Tm - (Tm - T0) / (1 / M + Q * w / k) / M * (1 - exp ((-0) / (C * d / (Q * M + k / w)))) = Tm := by
  norm_num

end FreezingOfAMetalFilmOn
